import Mathlib

/-!
# Seniority energies, even-odd differences and the BCS error for a shell with constant pairing

Electrons occupy one degenerate shell of orbital angular momentum l, without spin-orbit coupling. The pairing Hamiltonian is H = −g·S₊S₋, with strength g > 0, where S₊ creates a time-reversed pair, summed over all W = 2l+1 pair levels. The shell holds n electrons; the seniority v counts those outside the coherent pairs. The pair operators form a quasi-spin S = (W−v)/2 with projection S₀ = (n−W)/2, so H has eigenvalues −g[S(S+1) − S₀(S₀−1)]. Ef denotes E(n,v) = −(g/4)(n−v)(2W−n−v+2). Ground states have v = 0 for even n and v = 1 for odd n. The constant cc defines a charging energy cc·n²/2. Bf is the BCS energy at mean electron number n, and rel its error relative to |E(n,0)|. The energy expressions are taken as given; the theorems are algebraic identities in real variables.
-/

open Real

namespace SeniorityEnergiesEvenOddDifferencesAnd

/-- For v > 0, inserting S = (W−v)/2 and S₀ = (n−W)/2 into −g[S(S+1) − S₀(S₀−1)] gives E(n,v) = −(g/4)(n−v)(2W−n−v+2). -/
theorem quasi_spin_energy_eq_seniority_formula (g n v W Ef : ℝ) (hg : 0 < g) (hn : 0 < n) (hv : 0 < v) (hW : 0 < W)
    (eEf : Ef = (-(g / 4)) * (n - v) * (2 * W - n - v + 2)) :
    (-g) * ((W - v) / 2 * ((W - v) / 2 + 1) - (n - W) / 2 * ((n - W) / 2 - 1)) = Ef := by
  subst eEf
  ring

/-- At fixed electron number and for v > 0, the energy formula gives E(n,v+2) − E(n,v) = g(W−v). -/
theorem energy_step_on_raising_seniority_by_two (g n v W Ef : ℝ) (hg : 0 < g) (hn : 0 < n) (hv : 0 < v) (hW : 0 < W)
    (eEf : Ef = (-(g / 4)) * (n - v) * (2 * W - n - v + 2)) :
    (-(g / 4)) * (n - (v + 2)) * (2 * W - n - (v + 2) + 2) - Ef = g * (W - v) := by
  subst eEf
  ring

/-- With seniority 0 at n and seniority 1 at n ± 1, as in the ground states for even n, the second difference in electron number of the pairing plus charging energy is cc + g(W+1). -/
theorem second_energy_difference_at_even_filling (g n W cc : ℝ) (hg : 0 < g) (hn : 0 < n) (hW : 0 < W) (hcc : 0 < cc) :
    (-(g / 4)) * (n + 1 - 1) * (2 * W - (n + 1) - 1 + 2) + (-(g / 4)) * (n - 1 - 1) * (2 * W - (n - 1) - 1 + 2) - 2 * ((-(g / 4)) * (n - 0) * (2 * W - n - 0 + 2)) + cc * ((n + 1) ^ 2 + (n - 1) ^ 2 - 2 * n ^ 2) / 2 = cc + g * (W + 1) := by
  ring

/-- With seniority 1 at n and seniority 0 at n ± 1, as in the ground states for odd n, the second difference in electron number of the pairing plus charging energy is cc − gW. -/
theorem second_energy_difference_at_odd_filling (g n W cc : ℝ) (hg : 0 < g) (hn : 0 < n) (hW : 0 < W) (hcc : 0 < cc) :
    (-(g / 4)) * (n + 1 - 0) * (2 * W - (n + 1) - 0 + 2) + (-(g / 4)) * (n - 1 - 0) * (2 * W - (n - 1) - 0 + 2) - 2 * ((-(g / 4)) * (n - 1) * (2 * W - n - 1 + 2)) + cc * ((n + 1) ^ 2 + (n - 1) ^ 2 - 2 * n ^ 2) / 2 = cc - g * W := by
  ring

/-- The BCS energy Bf = −(g/4)·n·(2W−n+n/W) and the exact seniority-zero energy satisfy Bf − E(n,0) = −rel·E(n,0), with rel = (2W−n)/(W(2W−n+2)), provided this denominator is nonzero. -/
theorem bcs_energy_relative_error (g n W Bf rel : ℝ) (hg : 0 < g) (hn : 0 < n) (hW : 0 < W) (hne : W * (2 * W - n + 2) ≠ 0)
    (eBf : Bf = (-(g / 4)) * n * (2 * W - n + n / W))
    (erel : rel = (2 * W - n) / (W * (2 * W - n + 2))) :
    Bf - (-(g / 4)) * (n - 0) * (2 * W - n - 0 + 2) = (-rel) * ((-(g / 4)) * (n - 0) * (2 * W - n - 0 + 2)) := by
  subst erel eBf
  grind

end SeniorityEnergiesEvenOddDifferencesAnd
